import Mathlib

/-!
# Nitrogen demand of vacuum and pressure purging

A closed volume V at temperature T holds ammonia, which is diluted with pure nitrogen in equal purge cycles. The gases are ideal and fully mixed before each removal, and no ammonia is released during the purge.

Vacuum purging pumps down and refills; pressure purging fills up and vents. A cycle between the lower pressure p and the upper pressure p·exp(s) divides the ammonia mole fraction by exp(s). Its nitrogen, in units of V/(RT), is p·exp(s)·(1 − exp(−s)) for vacuum purging and p·(exp(s) − 1) for pressure purging.

m is the number of cycles, treated as continuous, and b is the natural logarithm of the total dilution factor, so s = b/m. Counted in fillings of the volume at the pressure where each cycle starts and ends, the total nitrogen demand is m·(1 − exp(−b/m)) for vacuum purging and m·(exp(b/m) − 1) for pressure purging.
-/

open Real

namespace NitrogenDemandOfVacuumAndPressure

/-- Between the same two pressures, a pressure-purging cycle and a vacuum-purging cycle take the same amount of nitrogen. -/
theorem pressure_cycle_nitrogen_eq_vacuum_cycle_nitrogen (s p : ℝ) (hs : 0 < s) (hp : 0 < p) :
    p * (exp s - 1) = p * exp s * (1 - exp (-s)) := by
  simp only [Real.exp_add, Real.exp_sub, Real.exp_neg]
  field_simp

/-- At fixed total dilution, the derivative of the vacuum-purging demand with respect to the number of cycles is 1 − (1 + b/m)·exp(−b/m). -/
theorem deriv_vacuum_demand_wrt_cycle_number (m b : ℝ) (hm : 0 < m) (hb : 0 < b) :
    deriv (fun m ↦ m * (1 - exp ((-b) / m))) m = 1 - (1 + b / m) * exp ((-b) / m) := by
  have hder : HasDerivAt (fun m ↦ m * (1 - exp ((-b) / m))) _ m :=
    (hasDerivAt_id' _).fun_mul (((hasDerivAt_const _ (-b)).fun_div (hasDerivAt_id' _) (by positivity)).exp.const_sub 1)
  rw [hder.deriv]
  field_simp
  ring

/-- At fixed total dilution, the derivative of the pressure-purging demand with respect to the number of cycles is exp(b/m) − 1 − (b/m)·exp(b/m). -/
theorem deriv_pressure_demand_wrt_cycle_number (m b : ℝ) (hm : 0 < m) (hb : 0 < b) :
    deriv (fun m ↦ m * (exp (b / m) - 1)) m = exp (b / m) - 1 - b / m * exp (b / m) := by
  have hder : HasDerivAt (fun m ↦ m * (exp (b / m) - 1)) _ m :=
    (hasDerivAt_id' _).fun_mul (((hasDerivAt_const _ b).fun_div (hasDerivAt_id' _) (by positivity)).exp.sub_const 1)
  rw [hder.deriv]
  field_simp
  ring

/-- At a fixed number of cycles, the derivative of the vacuum-purging demand with respect to the logarithm of the total dilution factor is exp(−b/m). -/
theorem deriv_vacuum_demand_wrt_log_dilution (m b : ℝ) (hm : 0 < m) (hb : 0 < b) :
    deriv (fun b ↦ m * (1 - exp ((-b) / m))) b = exp ((-b) / m) := by
  have hder : HasDerivAt (fun b ↦ m * (1 - exp ((-b) / m))) _ b :=
    (((hasDerivAt_id' _).fun_neg.div_const m).exp.const_sub 1).const_mul m
  rw [hder.deriv]
  field_simp

/-- At a fixed number of cycles, the derivative of the pressure-purging demand with respect to the logarithm of the total dilution factor is exp(b/m). -/
theorem deriv_pressure_demand_wrt_log_dilution (m b : ℝ) (hm : 0 < m) (hb : 0 < b) :
    deriv (fun b ↦ m * (exp (b / m) - 1)) b = exp (b / m) := by
  have hder : HasDerivAt (fun b ↦ m * (exp (b / m) - 1)) _ b :=
    (((hasDerivAt_id' _).div_const m).exp.sub_const 1).const_mul m
  rw [hder.deriv]
  field_simp

end NitrogenDemandOfVacuumAndPressure
